import Mathlib

/-!
# Current density and trial potential in a tapered metal via

A round metal via with an insulating sidewall widens upward. At height z above its bottom, its radius is az = b + m·z, where b is the bottom radius and m the wall slope (radius gained per unit height); s is the distance from the axis. The quantities s, z, b and m are positive. The total current and the resistivity are set to 1.

The approximate current density has the axial component Jz = 1/(π·az²), assumed uniform over each cross-section, and the radial component Js = m·s/(π·az³). It is compared with the current density −∇φ of the trial potential φ = −[z/(b·az) + m·s²/(2·az³)]/π, which is the form used away from the via's two end layers. Derivatives with respect to s are taken at fixed z; those with respect to z are taken at fixed s and include the variation of az.
-/

open Real

namespace CurrentDensityAndTrialPotentialIn

/-- The approximate current density has zero divergence in cylindrical coordinates: (1/s)·∂(s·Js)/∂s + ∂Jz/∂z = 0. -/
theorem current_density_is_divergence_free (s z b m : ℝ) (hs : 0 < s) (hz : 0 < z) (hb : 0 < b) (hm : 0 < m) :
    deriv (fun s ↦ s * (m * s / (π * (b + m * z) ^ 3))) s / s + deriv (fun z ↦ 1 / (π * (b + m * z) ^ 2)) z = 0 := by
  have hder1 : HasDerivAt (fun s ↦ s * (m * s / (π * (b + m * z) ^ 3))) _ s :=
    (hasDerivAt_id' _).fun_mul (((hasDerivAt_id' _).const_mul m).div_const (π * (b + m * z) ^ 3))
  have hder2 : HasDerivAt (fun z ↦ 1 / (π * (b + m * z) ^ 2)) _ z :=
    (hasDerivAt_const _ 1).fun_div (((((hasDerivAt_id' _).const_mul m).const_add b).fun_pow 2).const_mul π) (by positivity)
  rw [hder1.deriv, hder2.deriv]
  field_simp
  ring

/-- At the sidewall, s = b + m·z, the ratio Js/Jz equals the wall slope m, so the approximate current runs along the wall. -/
theorem current_density_is_tangent_to_wall (z b m : ℝ) (hz : 0 < z) (hb : 0 < b) (hm : 0 < m) :
    m * (b + m * z) / (π * (b + m * z) ^ 3) / (1 / (π * (b + m * z) ^ 2)) = m := by
  field_simp

/-- The radial current density of the trial potential, −∂φ/∂s, equals Js. -/
theorem trial_potential_gives_radial_current_density (s z b m az Js : ℝ) (hs : 0 < s) (hz : 0 < z) (hb : 0 < b) (hm : 0 < m)
    (eaz : az = b + m * z) (eJs : Js = m * s / (π * az ^ 3)) :
    -deriv (fun s ↦ (-(z / (b * (b + m * z)) + m * s ^ 2 / (2 * (b + m * z) ^ 3))) / π) s = Js := by
  subst eJs eaz
  have hder : HasDerivAt (fun s ↦ (-(z / (b * (b + m * z)) + m * s ^ 2 / (2 * (b + m * z) ^ 3))) / π) _ s :=
    (((((hasDerivAt_id' _).fun_pow 2).const_mul m).div_const (2 * (b + m * z) ^ 3)).const_add (z / (b * (b + m * z)))).fun_neg.div_const π
  rw [hder.deriv]
  field_simp
  ring

/-- The axial current density of the trial potential, −∂φ/∂z, minus Jz equals −3·m²·s²/(2π·az⁴). -/
theorem trial_potential_axial_current_density_mismatch (s z b m az Jz : ℝ) (hs : 0 < s) (hz : 0 < z) (hb : 0 < b) (hm : 0 < m)
    (eaz : az = b + m * z) (eJz : Jz = 1 / (π * az ^ 2)) :
    (-deriv (fun z ↦ (-(z / (b * (b + m * z)) + m * s ^ 2 / (2 * (b + m * z) ^ 3))) / π) z) - Jz = (-3) * m ^ 2 * s ^ 2 / (2 * π * az ^ 4) := by
  subst eJz eaz
  have hder : HasDerivAt (fun z ↦ (-(z / (b * (b + m * z)) + m * s ^ 2 / (2 * (b + m * z) ^ 3))) / π) _ z :=
    (((hasDerivAt_id' _).fun_div ((((hasDerivAt_id' _).const_mul m).const_add b).const_mul b) (by positivity)).fun_add ((hasDerivAt_const _ (m * s ^ 2)).fun_div (((((hasDerivAt_id' _).const_mul m).const_add b).fun_pow 3).const_mul 2) (by positivity))).fun_neg.div_const π
  rw [hder.deriv]
  field_simp
  ring

end CurrentDensityAndTrialPotentialIn
